import Mathlib

/-!
# Nuclear cusp and electron repulsion in the Thomas–Fermi–Weizsäcker model of Li⁺

A two-electron ion such as Li⁺ has a spherical density n(r) and kinetic energy equal to the Thomas–Fermi term plus λ times the von Weizsäcker term. The model's cusp condition is n′(0)/n(0) = −2Zs/L, where the prime is d/dr, Zs is the nuclear charge number and L = λa₀, with a₀ the Bohr radius. The first theorem concerns an assumed form of √n, with central value p0 and a factor 1 + p2·r².

For trial densities that are sums of exponentials in a dimensionless radius x, the electron repulsion involves Kp, the integral of x²y²·exp(−pa·x − pb·y)/max(x,y) over x, y > 0, with decay exponents pa and pb. The contributions of the regions y > x and y < x are taken as given: 2(pa + 4pb)/(pb²(pa + pb)⁴) and the same with pa and pb interchanged.
-/

open Real

namespace NuclearCuspAndElectronRepulsionIn

/-- For positive L, Zs, p0 and p2, the density n(r) = [p0·exp(−Zs·r/L)·(1 + p2·r²)]² has logarithmic slope n′(0)/n(0) = −2Zs/L at the nucleus. -/
theorem model_density_has_cusp_slope (L Zs p0 p2 : ℝ) (hL : 0 < L) (hZs : 0 < Zs) (hp0 : 0 < p0) (hp2 : 0 < p2)
    (hne : (p0 * exp ((-Zs) * 0 / L) * (1 + p2 * 0 ^ 2)) ^ 2 ≠ 0) :
    deriv (fun r ↦ (p0 * exp ((-Zs) * r / L) * (1 + p2 * r ^ 2)) ^ 2) 0 / (p0 * exp ((-Zs) * 0 / L) * (1 + p2 * 0 ^ 2)) ^ 2 = (-2) * Zs / L := by
  have hder : HasDerivAt (fun r ↦ (p0 * exp ((-Zs) * r / L) * (1 + p2 * r ^ 2)) ^ 2) _ 0 :=
    (((((hasDerivAt_id' _).const_mul (-Zs)).div_const L).exp.const_mul p0).fun_mul ((((hasDerivAt_id' _).fun_pow 2).const_mul p2).const_add 1)).fun_pow 2
  rw [hder.deriv]
  field_simp
  ring

/-- For positive exponents pa and pb, the expressions for the two regions of the repulsion integral add up to Kp = 2(pa² + 3·pa·pb + pb²)/(pa²·pb²·(pa + pb)³). -/
theorem repulsion_region_contributions_sum (pa pb Kp : ℝ) (hpa : 0 < pa) (hpb : 0 < pb)
    (eKp : Kp = 2 * (pa ^ 2 + 3 * pa * pb + pb ^ 2) / (pa ^ 2 * pb ^ 2 * (pa + pb) ^ 3)) :
    2 * (pa + 4 * pb) / (pb ^ 2 * (pa + pb) ^ 4) + 2 * (pb + 4 * pa) / (pa ^ 2 * (pa + pb) ^ 4) = Kp := by
  subst eKp
  field_simp
  ring

end NuclearCuspAndElectronRepulsionIn
